import Mathlib

/-!
# Penny-shaped cracks in an elastic solid: surface waves and self-consistent moduli

An isotropic, linear elastic solid contains flat circular cracks with traction-free faces that stay open under load. Orientations are random and uncorrelated with radius.

The response of one crack is built from static displacement waves in the half-space z > 0 bounded by the crack plane. They have wavenumber k along x and decay with z. W is the surface amplitude of the displacement, normal to the plane for normal loading and along x for tangential loading; nu is Poisson's ratio of the half-space.

In the self-consistent scheme, each crack sits in a medium with the effective constants. There nu is the effective Poisson's ratio, m that of the uncracked matrix, rs the crack density (number of cracks per volume times mean cubed radius), and es the effective Young's modulus divided by that of the matrix. The relative losses of Young's modulus and bulk modulus are cE·rs and cK·rs.
-/

open Real

namespace PennyShapedCracksInAnElastic

/-- For the normal-loading wave, the z-derivative of the displacement along x and the x-derivative of the displacement along z cancel at the surface z = 0. The surface therefore carries no shear traction. -/
theorem shear_traction_vanishes_for_normal_loading (x k W nu : ℝ) (hx : 0 < x) (hk : 0 < k) (hW : 0 < W) (hnu : 0 < nu)
    (hne : 2 * (1 - nu) ≠ 0) :
    deriv (fun z ↦ W * ((1 - 2 * nu) / (2 * (1 - nu)) - k / (2 * (1 - nu)) * z) * exp ((-k) * z) * cos (k * x)) 0 = -deriv (fun x ↦ W * (1 + k / (2 * (1 - nu)) * 0) * exp ((-k) * 0) * sin (k * x)) x := by
  have hder1 : HasDerivAt (fun z ↦ W * ((1 - 2 * nu) / (2 * (1 - nu)) - k / (2 * (1 - nu)) * z) * exp ((-k) * z) * cos (k * x)) _ 0 :=
    (((((hasDerivAt_id' _).const_mul (k / (2 * (1 - nu)))).const_sub ((1 - 2 * nu) / (2 * (1 - nu)))).const_mul W).fun_mul ((hasDerivAt_id' _).const_mul (-k)).exp).mul_const (cos (k * x))
  have hder2 : HasDerivAt (fun x ↦ W * (1 + k / (2 * (1 - nu)) * 0) * exp ((-k) * 0) * sin (k * x)) _ x :=
    ((hasDerivAt_id' _).const_mul k).sin.const_mul (W * (1 + k / (2 * (1 - nu)) * 0) * exp ((-k) * 0))
  rw [hder1.deriv, hder2.deriv]
  grind

/-- For the wave with tangential loading along the wavevector, (1 − nu) times the z-derivative of the displacement along z equals −nu times the x-derivative of the displacement along x at z = 0. The surface therefore carries no normal traction. -/
theorem normal_traction_vanishes_for_tangential_loading (x k W nu : ℝ) (hx : 0 < x) (hk : 0 < k) (hW : 0 < W) (hnu : 0 < nu)
    (hne : 2 * (1 - nu) ≠ 0) :
    (1 - nu) * deriv (fun z ↦ W * ((1 - 2 * nu) / (2 * (1 - nu)) + k / (2 * (1 - nu)) * z) * exp ((-k) * z) * sin (k * x)) 0 = (-nu) * deriv (fun x ↦ W * (1 - k / (2 * (1 - nu)) * 0) * exp ((-k) * 0) * cos (k * x)) x := by
  have hder1 : HasDerivAt (fun z ↦ W * ((1 - 2 * nu) / (2 * (1 - nu)) + k / (2 * (1 - nu)) * z) * exp ((-k) * z) * sin (k * x)) _ 0 :=
    (((((hasDerivAt_id' _).const_mul (k / (2 * (1 - nu)))).const_add ((1 - 2 * nu) / (2 * (1 - nu)))).const_mul W).fun_mul ((hasDerivAt_id' _).const_mul (-k)).exp).mul_const (sin (k * x))
  have hder2 : HasDerivAt (fun x ↦ W * (1 - k / (2 * (1 - nu)) * 0) * exp ((-k) * 0) * cos (k * x)) _ x :=
    ((hasDerivAt_id' _).const_mul k).cos.const_mul (W * (1 - k / (2 * (1 - nu)) * 0) * exp ((-k) * 0))
  rw [hder1.deriv, hder2.deriv]
  grind

/-- The closed forms for the crack density rs and the Young's modulus ratio es, both in terms of nu and m, satisfy the self-consistent equation for Young's modulus, es = 1 − cE·rs. -/
theorem self_consistent_solution_satisfies_young_modulus_equation (nu m cE es rs : ℝ) (hnu : 0 < nu) (hm : 0 < m) (hne : 45 * (2 - nu) ≠ 0)
    (hne1 : 10 * m - nu - 3 * m * nu ≠ 0)
    (hne2 : 16 * (1 - nu ^ 2) * (10 * m - nu - 3 * m * nu) ≠ 0)
    (ecE : cE = 16 * (1 - nu ^ 2) * (10 - 3 * nu) / (45 * (2 - nu)))
    (ees : es = 3 * nu * (3 - nu) / (10 * m - nu - 3 * m * nu))
    (ers : rs = 45 * (2 - nu) * (m - nu) / (16 * (1 - nu ^ 2) * (10 * m - nu - 3 * m * nu))) :
    1 - cE * rs = es := by
  subst ers ees ecE
  grind

/-- The same closed forms satisfy the self-consistent equation for the bulk modulus. The ratio of effective to matrix bulk modulus is written there as es·(1 − 2m)/(1 − 2nu), as isotropy requires. -/
theorem self_consistent_solution_satisfies_bulk_modulus_equation (nu m cK es rs : ℝ) (hnu : 0 < nu) (hm : 0 < m) (hne : 9 * (1 - 2 * nu) ≠ 0)
    (hne1 : 10 * m - nu - 3 * m * nu ≠ 0)
    (hne2 : 16 * (1 - nu ^ 2) * (10 * m - nu - 3 * m * nu) ≠ 0) (hne3 : 1 - 2 * nu ≠ 0)
    (ecK : cK = 16 * (1 - nu ^ 2) / (9 * (1 - 2 * nu)))
    (ees : es = 3 * nu * (3 - nu) / (10 * m - nu - 3 * m * nu))
    (ers : rs = 45 * (2 - nu) * (m - nu) / (16 * (1 - nu ^ 2) * (10 * m - nu - 3 * m * nu))) :
    1 - cK * rs = es * (1 - 2 * m) / (1 - 2 * nu) := by
  subst ers ees ecK
  grind

/-- At zero effective Poisson's ratio, the closed form for the self-consistent crack density equals 9/16 for every positive Poisson's ratio m of the matrix. -/
theorem crack_density_at_zero_effective_poisson_ratio (m : ℝ) (hm : 0 < m) (hne : 16 * (1 - 0 ^ 2) * (10 * m - 0 - 3 * m * 0) ≠ 0) :
    45 * (2 - 0) * (m - 0) / (16 * (1 - 0 ^ 2) * (10 * m - 0 - 3 * m * 0)) = 9 / 16 := by
  field_simp
  ring

end PennyShapedCracksInAnElastic
